import Mathlib

/-!
# Impedance of a cell capacitor with resistive electrodes fed from opposite ends

A column capacitor has two uniform ohmic electrodes with lossless capacitance C spread evenly between them. With u the fractional height, current enters the storage electrode (total resistance r1) at u=0 and leaves the plate (total resistance r2) at u=1. Write rs=r1+r2, rp=r1·r2/rs and dl=(r1−r2)/rs. At angular frequency ω, s²=iωC·rs; the theorems take s real and positive.

Per unit terminal current, cur1=r2/rs+jj and cur2=r1/rs−jj are the upward currents in storage electrode and plate, jj is the deviation from parallel-resistor sharing, and ug is the dielectric voltage (storage minus plate). For complex jj, p and q are its real and imaginary parts. The closed-form profiles are taken as given, as is the impedance Z=rp·(1+2/(s·sinh s))+((r1²+r2²)/rs)·coth(s)/s. zsame is the impedance with both contacts at the bottom.
-/

open Real

namespace ImpedanceOfACellCapacitorWith

/-- The derivative of the storage-electrode current profile with respect to u equals −s²/rs times the dielectric voltage ug. This is the line equation for charge conservation, with s²/rs standing for iωC. -/
theorem storage_current_satisfies_charge_conservation (r1 r2 s u rs ug : ℝ) (hr1 : 0 < r1) (hr2 : 0 < r2) (hs : 0 < s) (hu : 0 < u)
    (ers : rs = r1 + r2)
    (eug : ug = (r1 * cosh (s * (1 - u)) + r2 * cosh (s * u)) / (s * sinh s)) :
    deriv (fun u ↦ r2 / (r1 + r2) + (r1 * sinh (s * (1 - u)) - r2 * sinh (s * u)) / ((r1 + r2) * sinh s)) u = (-s ^ 2) / rs * ug := by
  subst eug ers
  have hder : HasDerivAt (fun u ↦ r2 / (r1 + r2) + (r1 * sinh (s * (1 - u)) - r2 * sinh (s * u)) / ((r1 + r2) * sinh s)) _ u :=
    ((((((hasDerivAt_id' _).const_sub 1).const_mul s).sinh.const_mul r1).fun_sub (((hasDerivAt_id' _).const_mul s).sinh.const_mul r2)).div_const ((r1 + r2) * sinh s)).const_add (r2 / (r1 + r2))
  rw [hder.deriv]
  field_simp
  ring

/-- The upward currents in the storage electrode and the plate, per unit terminal current, add up to 1 independently of the height u. -/
theorem electrode_currents_sum_to_terminal_current (r1 r2 s u rs jj cur1 cur2 : ℝ) (hr1 : 0 < r1) (hr2 : 0 < r2) (hs : 0 < s) (hu : 0 < u)
    (ers : rs = r1 + r2)
    (ejj : jj = (r1 * sinh (s * (1 - u)) - r2 * sinh (s * u)) / (rs * sinh s))
    (ecur1 : cur1 = r2 / rs + jj) (ecur2 : cur2 = r1 / rs - jj) :
    cur1 + cur2 = 1 := by
  subst ecur2 ecur1 ejj ers
  field_simp
  ring

/-- The derivative of the dielectric voltage profile with respect to u equals −r1·cur1 + r2·cur2, the difference of the ohmic potential gradients in the two electrodes. -/
theorem dielectric_voltage_gradient_eq_ohmic_drop_difference (r1 r2 s u rs jj cur1 cur2 : ℝ) (hr1 : 0 < r1) (hr2 : 0 < r2) (hs : 0 < s) (hu : 0 < u)
    (ers : rs = r1 + r2)
    (ejj : jj = (r1 * sinh (s * (1 - u)) - r2 * sinh (s * u)) / (rs * sinh s))
    (ecur1 : cur1 = r2 / rs + jj) (ecur2 : cur2 = r1 / rs - jj) :
    deriv (fun u ↦ (r1 * cosh (s * (1 - u)) + r2 * cosh (s * u)) / (s * sinh s)) u = (-r1) * cur1 + r2 * cur2 := by
  subst ecur2 ecur1 ejj ers
  have hder : HasDerivAt (fun u ↦ (r1 * cosh (s * (1 - u)) + r2 * cosh (s * u)) / (s * sinh s)) _ u :=
    (((((hasDerivAt_id' _).const_sub 1).const_mul s).cosh.const_mul r1).fun_add (((hasDerivAt_id' _).const_mul s).cosh.const_mul r2)).div_const (s * sinh s)
  rw [hder.deriv]
  field_simp
  ring

/-- The expression (7·r1·r2 − 4·(r1² + r2²))/(180·rs), which is the coefficient of s² in the low-frequency expansion of Z, equals −rs·(1 + 15·dl²)/720. -/
theorem quadratic_coefficient_in_terms_of_resistance_asymmetry (r1 r2 rs dl : ℝ) (hr1 : 0 < r1) (hr2 : 0 < r2) (ers : rs = r1 + r2)
    (edl : dl = (r1 - r2) / rs) :
    (7 * r1 * r2 - 4 * (r1 ^ 2 + r2 ^ 2)) / (180 * rs) = (-rs) * (1 + 15 * dl ^ 2) / 720 := by
  subst edl ers
  field_simp
  ring

/-- When 1/(s·sinh s) and coth(s)/s in Z are replaced by their Laurent series through order s², the result equals the capacitive term rs/s², plus the series resistance rs/3, minus rs·s²·(1 + 15·dl²)/720. -/
theorem truncated_low_frequency_impedance (r1 r2 s rs dl rp : ℝ) (hr1 : 0 < r1) (hr2 : 0 < r2) (hs : 0 < s) (ers : rs = r1 + r2)
    (edl : dl = (r1 - r2) / rs) (erp : rp = r1 * r2 / rs) :
    rp * (1 + 2 * (1 / s ^ 2 - 1 / 6 + 7 * s ^ 2 / 360)) + (r1 ^ 2 + r2 ^ 2) / rs * (1 / s ^ 2 + 1 / 3 - s ^ 2 / 45) = rs / s ^ 2 + rs / 3 - rs * s ^ 2 * (1 + 15 * dl ^ 2) / 720 := by
  subst erp edl ers
  field_simp
  ring

/-- For electrode currents r2/rs + jj and r1/rs − jj with jj = p + iq, the local Joule term r1·|cur1|² + r2·|cur2|² equals the parallel resistance rp plus rs·(p² + q²). -/
theorem joule_loss_splits_into_parallel_and_deviation_parts (r1 r2 p q rs rp : ℝ) (hr1 : 0 < r1) (hr2 : 0 < r2) (ers : rs = r1 + r2)
    (erp : rp = r1 * r2 / rs) :
    r1 * ((r2 / rs + p) ^ 2 + q ^ 2) + r2 * ((r1 / rs - p) ^ 2 + q ^ 2) = rp + rs * (p ^ 2 + q ^ 2) := by
  subst erp ers
  field_simp
  ring

/-- For the storage-electrode current profile sinh(s·(1 − u))/sinh s, with both contacts at the bottom, the terminal voltage per unit current is computed as −(r1 + r2)/s² times its u-derivative at u = 0. This equals zsame = rs·coth(s)/s, the impedance of an open-ended RC line with the resistances added. -/
theorem same_end_contacts_give_open_line_impedance (r1 r2 s rs zsame : ℝ) (hr1 : 0 < r1) (hr2 : 0 < r2) (hs : 0 < s) (ers : rs = r1 + r2)
    (ezsame : zsame = rs * cosh s / (s * sinh s)) :
    (-(r1 + r2)) / s ^ 2 * deriv (fun u ↦ sinh (s * (1 - u)) / sinh s) 0 = zsame := by
  subst ezsame ers
  have hder : HasDerivAt (fun u ↦ sinh (s * (1 - u)) / sinh s) _ 0 :=
    (((hasDerivAt_id' _).const_sub 1).const_mul s).sinh.div_const (sinh s)
  rw [hder.deriv]
  field_simp
  ring

end ImpedanceOfACellCapacitorWith
